import Mathlib

/-!
# Screening of the Uehling shift and the self-energy logarithm in 1s² ions

Two electrons occupy the 1s² ground state around a point nucleus of charge Zs, with Zs·α ≪ 1 (α the fine-structure constant; atomic units). Their repulsion is treated to first order. The contact densities are taken as given: d1s = Zs³(1 − Cs/Zs)/π is one electron's density at the nucleus, with Cs = 19/16 − (3/4)ln 2, and d12s = Zs³/(8π) is the zeroth-order ⟨δ³(r₁₂)⟩. The leading Uehling (vacuum polarisation) shift is (4/15)α³(−2·Zs·d1s + d12s); the logarithmic self-energy is (8/3)α³L(Zs·d1s − d12s), with L = ln(1/(Zs·α)²).

Cs comes from 2∫₀^∞ Q·(df/dx) dx, where x is Zs times the distance from the nucleus, Q the unperturbed probability of finding an electron beyond x, and 2f/Zs the first-order relative change of the density. Sx is the part of Q·(df/dx) with negative powers of x; gx is the auxiliary function (e^(−2x) − e^(−4x))/x.
-/

open Real

namespace ScreeningOfTheUehlingShiftAnd

/-- For x > 0, the part Sx of the integrand for Cs equals (3/16)·d(gx)/dx − (3/8)·gx. -/
theorem singular_part_eq_derivative_minus_auxiliary (x Sx gx : ℝ) (hx : 0 < x)
    (eSx : Sx = 3 / 16 * (exp ((-4) * x) - exp ((-2) * x)) / x ^ 2 + (9 * exp ((-4) * x) / 8 - 3 * exp ((-2) * x) / 4) / x)
    (egx : gx = (exp ((-2) * x) - exp ((-4) * x)) / x) :
    Sx = 3 / 16 * deriv (fun x ↦ (exp ((-2) * x) - exp ((-4) * x)) / x) x - 3 / 8 * gx := by
  subst egx eSx
  have hder : HasDerivAt (fun x ↦ (exp ((-2) * x) - exp ((-4) * x)) / x) _ x :=
    (((hasDerivAt_id' _).const_mul (-2)).exp.fun_sub ((hasDerivAt_id' _).const_mul (-4)).exp).fun_div (hasDerivAt_id' _) (by positivity)
  rw [hder.deriv]
  field_simp
  ring

/-- With the given contact densities, the Uehling shift divided by α³ equals the independent-electron term −8Zs⁴/(15π) plus the screening term Zs³(2/3 − (2/5)ln 2)/π. -/
theorem uehling_shift_eq_independent_plus_screening (Zs d12s Cs d1s : ℝ) (hZs : 0 < Zs) (ed12s : d12s = Zs ^ 3 / (8 * π))
    (eCs : Cs = 19 / 16 - 3 * log 2 / 4) (ed1s : d1s = Zs ^ 3 * (1 - Cs / Zs) / π) :
    4 / 15 * ((-2) * Zs * d1s + d12s) = (-8) * Zs ^ 4 / (15 * π) + Zs ^ 3 * (2 / 3 - 2 * log 2 / 5) / π := by
  subst ed1s eCs ed12s
  field_simp
  ring

/-- With the given contact densities, the coefficient of α³L in the self-energy equals the independent-electron term 8Zs⁴/(3π) plus the screening term −Zs³(7/2 − 2 ln 2)/π. -/
theorem self_energy_log_coefficient_eq_independent_plus_screening (Zs d12s Cs d1s : ℝ) (hZs : 0 < Zs) (ed12s : d12s = Zs ^ 3 / (8 * π))
    (eCs : Cs = 19 / 16 - 3 * log 2 / 4) (ed1s : d1s = Zs ^ 3 * (1 - Cs / Zs) / π) :
    8 / 3 * (Zs * d1s - d12s) = 8 * Zs ^ 4 / (3 * π) - Zs ^ 3 * (7 / 2 - 2 * log 2) / π := by
  subst ed1s eCs ed12s
  field_simp
  ring

end ScreeningOfTheUehlingShiftAnd
